import Mathlib

/-!
# Energies and curvatures of an asymmetric reaction path

An atomic jump follows a minimum-energy path of length L from an initial state at x = 0 to a final state at x = 1, where x is the arc length divided by L. The single energy maximum between them, the saddle, lies at x = u, with 0 < u < 1. The potential energy along the path is modelled as ε·g(x), with g(x) = x⁴/4 − (1 + u)x³/3 + ux²/2 and an energy scale ε > 0, so that the initial state has energy zero. The downward curvature is minus the second derivative of the energy with respect to arc length. In units of ε/L², it is u(1 − u) at the saddle, and its largest value along the path is (1 − u + u²)/3.
-/

open Real

namespace EnergiesAndCurvaturesOfAnAsymmetric

/-- The energy at the saddle, g(u) in units of ε, equals u³(2 − u)/12. -/
theorem saddle_energy (u : ℝ) (hu : 0 < u) :
    u ^ 4 / 4 - (1 + u) * u ^ 3 / 3 + u * u ^ 2 / 2 = u ^ 3 * (2 - u) / 12 := by
  ring

/-- The energy of the final state, g(1) in units of ε, equals −(1 − 2u)/12. -/
theorem final_state_energy (u : ℝ) (hu : 0 < u) :
    1 ^ 4 / 4 - (1 + u) * 1 ^ 3 / 3 + u * 1 ^ 2 / 2 = (-(1 - 2 * u)) / 12 := by
  ring

/-- The largest downward curvature along the path minus the downward curvature at the saddle equals (1 − 2u)²/3, in units of ε/L². -/
theorem largest_curvature_sub_saddle_curvature (u : ℝ) (hu : 0 < u) :
    (1 - u + u ^ 2) / 3 - u * (1 - u) = (1 - 2 * u) ^ 2 / 3 := by
  ring

end EnergiesAndCurvaturesOfAnAsymmetric
